import Mathlib

/-!
# SiCl₄ in hydrogen over solid silicon: balances, yield and mass action

A feed of N moles of H₂ per mole of SiCl₄, with no added HCl, comes to equilibrium with excess solid silicon. The gas is modelled as an ideal mixture of H₂, HCl, SiCl₂ and SiCl₄, and all chlorine and hydrogen stay in it. Per mole of SiCl₄ fed, the gas holds s moles of SiCl₂, w of SiCl₄, usw of HCl and hsw of H₂, with total amount nsw. The chlorine and hydrogen balances, usw = 4 − 2s − 4w and hsw = N − usw/2, are taken as hypotheses. The yield is the fraction of the silicon fed that is deposited, 1 − 4·(Si/Cl), where Si/Cl is the atom ratio in the equilibrium gas. For Si(s) + 2 HCl ⇌ SiCl₂ + H₂, the mass-action quotient is s·hsw/usw², which equals the constant K₂ at equilibrium; log is the natural logarithm.
-/

open Real

namespace SiclInHydrogenOverSolidSilicon

/-- Under the chlorine and hydrogen balances, the Cl/H atom ratio of the gas, (usw + 2s + 4w)/(2·hsw + usw), equals 2/N. -/
theorem chlorine_hydrogen_ratio_eq_two_div_dilution (s w N usw hsw : ℝ) (hs : 0 < s) (hw : 0 < w) (hN : 0 < N) (hne : 2 * hsw + usw ≠ 0)
    (eusw : usw = 4 - 2 * s - 4 * w) (ehsw : hsw = N - usw / 2) :
    (usw + 2 * s + 4 * w) / (2 * hsw + usw) = 2 / N := by
  subst ehsw eusw
  ring

/-- Under the chlorine and hydrogen balances, the amounts of HCl, H₂, SiCl₂ and SiCl₄ add up to nsw = N + 2 − w. -/
theorem gas_amounts_sum_to_total (s w N usw hsw nsw : ℝ) (hs : 0 < s) (hw : 0 < w) (hN : 0 < N)
    (eusw : usw = 4 - 2 * s - 4 * w) (ehsw : hsw = N - usw / 2) (ensw : nsw = N + 2 - w) :
    usw + hsw + s + w = nsw := by
  subst ensw ehsw eusw
  ring

/-- Under the chlorine balance, the yield 1 − 4·(Si/Cl), with Si/Cl = (s + w)/(usw + 2s + 4w), equals 1 − s − w. -/
theorem yield_eq_one_sub_silicon_chloride_amounts (s w usw : ℝ) (hs : 0 < s) (hw : 0 < w) (hne : usw + 2 * s + 4 * w ≠ 0)
    (eusw : usw = 4 - 2 * s - 4 * w) :
    1 - 4 * (s + w) / (usw + 2 * s + 4 * w) = 1 - s - w := by
  subst eusw
  ring

/-- With the balances substituted and the amounts of HCl and H₂ nonzero, the derivative of ln(s·hsw/usw²) with respect to the dilution N, at fixed s and w, is 1/hsw. -/
theorem deriv_log_sicl2_quotient_wrt_dilution_eq_inv_hydrogen (s w N usw hsw : ℝ) (hs : 0 < s) (hw : 0 < w) (hN : 0 < N)
    (hne : (4 - 2 * s - 4 * w) ^ 2 ≠ 0) (hne1 : hsw ≠ 0) (eusw : usw = 4 - 2 * s - 4 * w)
    (ehsw : hsw = N - usw / 2) :
    deriv (fun N ↦ log (s * (N - (4 - 2 * s - 4 * w) / 2) / (4 - 2 * s - 4 * w) ^ 2)) N = 1 / hsw := by
  subst ehsw eusw
  have hder : HasDerivAt (fun N ↦ log (s * (N - (4 - 2 * s - 4 * w) / 2) / (4 - 2 * s - 4 * w) ^ 2)) _ N :=
    ((((hasDerivAt_id' _).sub_const ((4 - 2 * s - 4 * w) / 2)).const_mul s).div_const ((4 - 2 * s - 4 * w) ^ 2)).log (by positivity)
  rw [hder.deriv]
  grind

end SiclInHydrogenOverSolidSilicon
